import Mathlib

/-!
# Coverages and reaction orders in oxide vapour etching with competing HF and solvent adsorption

HF and solvent vapour compete for equivalent sites on an oxide, without other interaction and in adsorption equilibrium. The etch rate is r = k·θ_HF·θ_s, with k depending on temperature alone. The adsorption constants are Kᵢ = Kᵢ⁰·exp(qᵢ/RT), with Kᵢ⁰ and qᵢ independent of temperature. The partial pressures pᵢ stay fixed when T varies.

Symbols: u = 1/RT; gH and gs are the molar adsorption heats q_HF and q_s, positive for heat released; a = K_HF⁰·p_HF and b = K_s⁰·p_s; x = K_HF·p_HF = a·exp(u·gH) and y = K_s·p_s = b·exp(u·gs); dd = 1 + x + y. The coverages θ_HF and θ_s are tH = x/dd and tS = y/dd, and qb = tH·gH + tS·gs is the site-averaged adsorption heat, vacant sites counting as zero. Thus r/k = xy/(1 + x + y)², and at fixed temperature x·∂/∂x and y·∂/∂y are derivatives with respect to ln p_HF and ln p_s.
-/

open Real

namespace CoveragesAndReactionOrdersInOxide

/-- At fixed partial pressures, the derivative of the HF coverage with respect to u = 1/RT equals the HF coverage times the difference gH − qb between the HF adsorption heat and the site-averaged heat. -/
theorem hf_coverage_deriv_inverse_temperature (u gH gs a b dd tH tS qb : ℝ) (hu : 0 < u) (hgH : 0 < gH) (hgs : 0 < gs) (ha : 0 < a)
    (hb : 0 < b) (edd : dd = 1 + a * exp (u * gH) + b * exp (u * gs))
    (etH : tH = a * exp (u * gH) / dd) (etS : tS = b * exp (u * gs) / dd)
    (eqb : qb = tH * gH + tS * gs) :
    deriv (fun u ↦ a * exp (u * gH) / (1 + a * exp (u * gH) + b * exp (u * gs))) u = tH * (gH - qb) := by
  subst eqb etS etH edd
  have hder : HasDerivAt (fun u ↦ a * exp (u * gH) / (1 + a * exp (u * gH) + b * exp (u * gs))) _ u :=
    (((hasDerivAt_id' _).mul_const gH).exp.const_mul a).fun_div (((((hasDerivAt_id' _).mul_const gH).exp.const_mul a).const_add 1).fun_add (((hasDerivAt_id' _).mul_const gs).exp.const_mul b)) (by positivity)
  rw [hder.deriv]
  field_simp

/-- At fixed partial pressures, the derivative of the solvent coverage with respect to u = 1/RT equals the solvent coverage times the difference gs − qb between the solvent adsorption heat and the site-averaged heat. -/
theorem solvent_coverage_deriv_inverse_temperature (u gH gs a b dd tH tS qb : ℝ) (hu : 0 < u) (hgH : 0 < gH) (hgs : 0 < gs) (ha : 0 < a)
    (hb : 0 < b) (edd : dd = 1 + a * exp (u * gH) + b * exp (u * gs))
    (etH : tH = a * exp (u * gH) / dd) (etS : tS = b * exp (u * gs) / dd)
    (eqb : qb = tH * gH + tS * gs) :
    deriv (fun u ↦ b * exp (u * gs) / (1 + a * exp (u * gH) + b * exp (u * gs))) u = tS * (gs - qb) := by
  subst eqb etS etH edd
  have hder : HasDerivAt (fun u ↦ b * exp (u * gs) / (1 + a * exp (u * gH) + b * exp (u * gs))) _ u :=
    (((hasDerivAt_id' _).mul_const gs).exp.const_mul b).fun_div (((((hasDerivAt_id' _).mul_const gH).exp.const_mul a).const_add 1).fun_add (((hasDerivAt_id' _).mul_const gs).exp.const_mul b)) (by positivity)
  rw [hder.deriv]
  field_simp

/-- The reaction order in HF, x·∂/∂x of ln(xy/(1 + x + y)²) at fixed y, equals one minus twice the HF coverage x/(1 + x + y). -/
theorem hf_reaction_order_eq_one_sub_twice_coverage (x y : ℝ) (hx : 0 < x) (hy : 0 < y) :
    x * deriv (fun x ↦ log (x * y / (1 + x + y) ^ 2)) x = 1 - 2 * x / (1 + x + y) := by
  have hder : HasDerivAt (fun x ↦ log (x * y / (1 + x + y) ^ 2)) _ x :=
    (((hasDerivAt_id' _).mul_const y).fun_div ((((hasDerivAt_id' _).const_add 1).add_const y).fun_pow 2) (by positivity)).log (by positivity)
  rw [hder.deriv]
  field_simp
  ring

/-- The reaction order in the solvent, y·∂/∂y of ln(xy/(1 + x + y)²) at fixed x, equals one minus twice the solvent coverage y/(1 + x + y). -/
theorem solvent_reaction_order_eq_one_sub_twice_coverage (x y : ℝ) (hx : 0 < x) (hy : 0 < y) :
    y * deriv (fun y ↦ log (x * y / (1 + x + y) ^ 2)) y = 1 - 2 * y / (1 + x + y) := by
  have hder : HasDerivAt (fun y ↦ log (x * y / (1 + x + y) ^ 2)) _ y :=
    (((hasDerivAt_id' _).const_mul x).fun_div (((hasDerivAt_id' _).const_add (1 + x)).fun_pow 2) (by positivity)).log (by positivity)
  rw [hder.deriv]
  field_simp
  ring

end CoveragesAndReactionOrdersInOxide
